import Mathlib

/-!
# Vernier envelope of two cascaded ring resonators

Light passes through two ring resonators in series, from input port to drop port in each, and their power transmissions multiply. The resonances of ring 1 lie at a1 plus whole multiples of the spacing Fa, those of ring 2 at a2 plus whole multiples of the spacing Fb. The spacings are constant and different, and tuning a ring shifts its whole comb rigidly. Frequencies are ordinary ones, measured from a fixed reference. At frequency f, the phase of ring 1 is 2π(f − a1)/Fa and that of ring 2 is 2π(f − a2)/Fb. The envelope is the largest transmission possible at a given difference of these phases. It peaks where the difference is 2πk, with k the number of the peak and fk its frequency. A shift common to both combs is d.
-/

open Real

namespace VernierEnvelopeOfTwoCascadedRing

/-- At the frequency fk = (a1·Fb − a2·Fa + k·Fa·Fb)/(Fb − Fa), the phase of ring 1 minus that of ring 2 equals 2πk. -/
theorem phase_difference_at_envelope_peak (a1 a2 Fa Fb k fk : ℝ) (ha1 : 0 < a1) (ha2 : 0 < a2) (hFa : 0 < Fa) (hFb : 0 < Fb)
    (hk : 0 < k) (hne : Fb - Fa ≠ 0)
    (efk : fk = (a1 * Fb - a2 * Fa + k * Fa * Fb) / (Fb - Fa)) :
    2 * π * ((fk - a1) / Fa - (fk - a2) / Fb) = 2 * π * k := by
  subst efk
  field_simp
  ring

/-- The frequency of envelope peak k + 1 minus that of peak k is Fa·Fb/(Fb − Fa). -/
theorem signed_spacing_of_neighbouring_envelope_peaks (a1 a2 Fa Fb k fk : ℝ) (ha1 : 0 < a1) (ha2 : 0 < a2) (hFa : 0 < Fa) (hFb : 0 < Fb)
    (hk : 0 < k) (hne : Fb - Fa ≠ 0)
    (efk : fk = (a1 * Fb - a2 * Fa + k * Fa * Fb) / (Fb - Fa)) :
    (a1 * Fb - a2 * Fa + (k + 1) * Fa * Fb) / (Fb - Fa) - fk = Fa * Fb / (Fb - Fa) := by
  subst efk
  ring

/-- The derivative of the envelope peak frequency with respect to the offset a1 of ring 1 is Fb/(Fb − Fa). -/
theorem deriv_envelope_peak_wrt_ring_one_offset (a1 a2 Fa Fb k : ℝ) (ha1 : 0 < a1) (ha2 : 0 < a2) (hFa : 0 < Fa) (hFb : 0 < Fb)
    (hk : 0 < k) (hne : Fb - Fa ≠ 0) :
    deriv (fun a1 ↦ (a1 * Fb - a2 * Fa + k * Fa * Fb) / (Fb - Fa)) a1 = Fb / (Fb - Fa) := by
  have hder : HasDerivAt (fun a1 ↦ (a1 * Fb - a2 * Fa + k * Fa * Fb) / (Fb - Fa)) _ a1 :=
    ((((hasDerivAt_id' _).mul_const Fb).sub_const (a2 * Fa)).add_const (k * Fa * Fb)).div_const (Fb - Fa)
  rw [hder.deriv]
  ring

/-- The derivative of the envelope peak frequency with respect to the offset a2 of ring 2 is −Fa/(Fb − Fa). -/
theorem deriv_envelope_peak_wrt_ring_two_offset (a1 a2 Fa Fb k : ℝ) (ha1 : 0 < a1) (ha2 : 0 < a2) (hFa : 0 < Fa) (hFb : 0 < Fb)
    (hk : 0 < k) (hne : Fb - Fa ≠ 0) :
    deriv (fun a2 ↦ (a1 * Fb - a2 * Fa + k * Fa * Fb) / (Fb - Fa)) a2 = (-Fa) / (Fb - Fa) := by
  have hder : HasDerivAt (fun a2 ↦ (a1 * Fb - a2 * Fa + k * Fa * Fb) / (Fb - Fa)) _ a2 :=
    ((((hasDerivAt_id' _).mul_const Fa).const_sub (a1 * Fb)).add_const (k * Fa * Fb)).div_const (Fb - Fa)
  rw [hder.deriv]
  ring

/-- If both combs are shifted by d, the envelope peak with number k also moves by d. -/
theorem common_shift_moves_envelope_peak_equally (a1 a2 d Fa Fb k fk : ℝ) (ha1 : 0 < a1) (ha2 : 0 < a2) (hd : 0 < d) (hFa : 0 < Fa)
    (hFb : 0 < Fb) (hk : 0 < k) (hne : Fb - Fa ≠ 0)
    (efk : fk = (a1 * Fb - a2 * Fa + k * Fa * Fb) / (Fb - Fa)) :
    ((a1 + d) * Fb - (a2 + d) * Fa + k * Fa * Fb) / (Fb - Fa) - fk = d := by
  subst efk
  field_simp
  ring

/-- When the offset of ring 1 is (Fb − Fa)/2, its phase at the frequency Fb/2 is π. -/
theorem ring_one_phase_at_half_step_eq_pi (Fa Fb : ℝ) (hFa : 0 < Fa) (hFb : 0 < Fb) :
    2 * π * (Fb / 2 - (Fb - Fa) / 2) / Fa = π := by
  field_simp
  ring

end VernierEnvelopeOfTwoCascadedRing
